import Mathlib

/-!
# Decomposition of an iodide MIₙ at a van Arkel–de Boer filament

A closed charge of initially pure iodide decomposes on a hot wire, MIₙ(g) = M(s) + n I(g), giving an ideal gas mixture over pure solid M. Here n counts iodine atoms per molecule (treated as real), a is the decomposed fraction, and D = 1+(n−1)a is the moles of gas per mole charged. The total pressure p and the partial pressures p1 (iodide) and p2 (atomic iodine) are relative to 1 bar. At equilibrium, pⁿ⁻¹f(a) equals the equilibrium constant, where f(a) = (na)ⁿ/[(1−a)Dⁿ⁻¹].

In the statistical treatment, s is the number of molecules charged and x the number decomposed, treated as continuous. At constant pressure, the ratio of the statistical weights for x+1 and x decomposed molecules contains the quotients (s+(n−1)x+jj)/(nx+jj), with index jj = 1, …, n−1.
-/

open Real

namespace DecompositionOfAnIodideMiAt

/-- The partial pressures p1 = p(1−a)/D of the iodide and p2 = pna/D of atomic iodine add up to the total pressure p. -/
theorem partial_pressures_sum_to_total_pressure (a n p D p1 p2 : ℝ) (ha : 0 < a) (hn : 0 < n) (hp : 0 < p) (hne : D ≠ 0)
    (eD : D = 1 + (n - 1) * a) (ep1 : p1 = p * (1 - a) / D) (ep2 : p2 = p * n * a / D) :
    p1 + p2 = p := by
  subst ep2 ep1 eD
  grind

/-- The expression n(1−a)D + aD − (n−1)²a(1−a), which is the numerator of d ln f/da over the common denominator a(1−a)D, equals n. -/
theorem numerator_of_log_derivative_eq_n (a n D : ℝ) (ha : 0 < a) (hn : 0 < n) (eD : D = 1 + (n - 1) * a) :
    n * (1 - a) * D + a * D - (n - 1) ^ 2 * a * (1 - a) = n := by
  subst eD
  ring

/-- For positive n, x, s and jj, the quotient (s+(n−1)x+jj)/(nx+jj) has the derivative −(ns+jj)/(nx+jj)² with respect to the number x of decomposed molecules. -/
theorem deriv_of_quotient_in_weight_ratio (n x s jj : ℝ) (hn : 0 < n) (hx : 0 < x) (hs : 0 < s) (hjj : 0 < jj) :
    deriv (fun x ↦ (s + (n - 1) * x + jj) / (n * x + jj)) x = ((-n) * s - jj) / (n * x + jj) ^ 2 := by
  have hder : HasDerivAt (fun x ↦ (s + (n - 1) * x + jj) / (n * x + jj)) _ x :=
    ((((hasDerivAt_id' _).const_mul (n - 1)).const_add s).add_const jj).fun_div (((hasDerivAt_id' _).const_mul n).add_const jj) (by positivity)
  rw [hder.deriv]
  ring

/-- The amount of solid deposited per mole of gas, a/D, times the total pressure p equals the partial pressure p2 of atomic iodine divided by n. -/
theorem deposit_per_mole_of_gas_times_pressure_eq_iodine_pressure_div_n (a n p D p2 : ℝ) (ha : 0 < a) (hn : 0 < n) (hp : 0 < p) (hne : D ≠ 0)
    (eD : D = 1 + (n - 1) * a) (ep2 : p2 = p * n * a / D) :
    a * p / D = p2 / n := by
  subst ep2 eD
  field_simp

end DecompositionOfAnIodideMiAt
